import Mathlib

/-!
# NMR slice selection: two identities for the tipping angle and the diffusion weight

A radio-frequency pulse of duration T and tip angle θ acts in a field gradient G along z. A reversed gradient −G follows for T/2. The variable u = t/T − 1/2 is dimensionless time, with t measured from the pulse's start. The pulse shape is f = 1 + cos(2πu). Without relaxation or diffusion, magnetisation at the slice centre has tipped through θ(1/2 + g) by time u, where g = u + sin(2πu)/(2π).

To first order in θ, transverse magnetisation created at time u is a wave in ξ = γGTz, with γ the gyromagnetic ratio. Its wave number q rises at unit rate from 0 to 1/2 − u, then falls at unit rate to −u. The time integral of q², taken as given, is (2(1/2 − u)³ + u³)/3. This diffusion weight b attenuates the wave by exp(−Dγ²G²T³b), where D is the diffusion coefficient.
-/

open Real

namespace NmrSliceSelectionTwoIdentitiesFor

/-- The derivative with respect to u of the tipping function g = u + sin(2πu)/(2π) equals the raised-cosine pulse shape f = 1 + cos(2πu). -/
theorem deriv_tipping_function_eq_raised_cosine (u f : ℝ) (ef : f = 1 + cos (2 * π * u)) :
    deriv (fun u ↦ u + sin (2 * π * u) / (2 * π)) u = f := by
  subst ef
  have hder : HasDerivAt (fun u ↦ u + sin (2 * π * u) / (2 * π)) _ u :=
    (hasDerivAt_id' _).fun_add (((hasDerivAt_id' _).const_mul (2 * π)).sin.div_const (2 * π))
  rw [hder.deriv]
  field_simp

/-- The diffusion weight (2(1/2 − u)³ + u³)/3 of magnetisation created at time u equals the cubic b = 1/12 − u/2 + u² − u³/3. -/
theorem diffusion_weight_eq_expanded_cubic (u b : ℝ) (eb : b = 1 / 12 - u / 2 + u ^ 2 - u ^ 3 / 3) :
    (2 * (1 / 2 - u) ^ 3 + u ^ 3) / 3 = b := by
  subst eb
  ring

end NmrSliceSelectionTwoIdentitiesFor
